import Mathlib

/-!
# Heat per bit on a multilevel bus wire

A wire with constant capacitance Cs to ground takes one of x equally likely voltage levels, with spacing ds between neighbours. Successive symbols are independent. For each new symbol, a resistive switch joins the wire to the ideal supply of its level until the voltage settles. The mean heat per symbol is then Cs·ds²·(x² − 1)/12, and division by log₂ x gives the heat per bit.

A false estimate is compared with this. It assigns to every change of level the heat Cs·((x − 1)·ds)², set by the full swing, and so gives Cs·ds²·(x − 1)³/x per symbol.

To compare numbers of levels, x is treated as a real variable. For x > 1, the slope of the heat per bit against x has the sign of g(x) = 2x² log x − x² + 1, where log is the natural logarithm.
-/

open Real

namespace HeatPerBitOnAMultilevel

/-- With three levels, the false estimate assigns a total heat of 8·Cs·ds² to two changes of level. -/
theorem false_heat_of_two_transitions_for_three_levels (Cs ds : ℝ) (hCs : 0 < Cs) (hds : 0 < ds) :
    2 * Cs * (2 * ds) ^ 2 = 8 * Cs * ds ^ 2 := by
  ring

/-- The function g, whose sign is that of the slope of the heat per bit for x > 1, has the derivative 4x log x with respect to x at every x > 0. -/
theorem deriv_of_slope_sign_function (x : ℝ) (hx : 0 < x) :
    deriv (fun x ↦ 2 * x ^ 2 * log x - x ^ 2 + 1) x = 4 * x * log x := by
  have hder : HasDerivAt (fun x ↦ 2 * x ^ 2 * log x - x ^ 2 + 1) _ x :=
    (((((hasDerivAt_id' _).fun_pow 2).const_mul 2).fun_mul ((hasDerivAt_id' _).log (by positivity))).fun_sub ((hasDerivAt_id' _).fun_pow 2)).add_const 1
  rw [hder.deriv]
  field_simp
  ring

/-- The false mean heat per symbol divided by the correct one, both in units of Cs·ds², is 12(x − 1)²/(x(x + 1)) for positive x, provided the correct one is not zero. -/
theorem ratio_of_false_to_correct_mean_heat (x : ℝ) (hx : 0 < x) (hne : (x ^ 2 - 1) / 12 ≠ 0) :
    (x - 1) ^ 3 / x / ((x ^ 2 - 1) / 12) = 12 * (x - 1) ^ 2 / (x * (x + 1)) := by
  grind

end HeatPerBitOnAMultilevel
